import Mathlib

/-!
# Annealed and frozen free energies of the random energy model

The random energy model of N Ising spins has 2^N independent Gaussian energy levels with mean zero and variance N j²/2, where j > 0 is an energy. The thermal energy is t = k_B T, and b = 1/(k_B T) is its inverse.

The logarithm of the averaged partition function gives the annealed free energy per spin, −t log 2 − j²/(4t). For large N, the free energy per spin below the freezing temperature T_c is instead the frozen value −j √(log 2), with k_B T_c = j/(2√(log 2)).

Y denotes the average over the levels of the sum of squared Boltzmann weights. Gaussian integration by parts gives the mean energy per spin as −(b j²/2)(1 − Y). Below T_c, the large-N value of Y is 1 − T/T_c = 1 − 2√(log 2)/(b j).
-/

open Real

namespace AnnealedAndFrozenFreeEnergiesOf

/-- Minus the derivative of the annealed free energy per spin with respect to t = k_B T is log 2 − j²/(4t²). This is the annealed entropy per spin in units of k_B. -/
theorem neg_deriv_annealed_free_energy (j t : ℝ) (hj : 0 < j) (ht : 0 < t) :
    -deriv (fun t ↦ (-t) * log 2 - j ^ 2 / (4 * t)) t = log 2 - j ^ 2 / (4 * t ^ 2) := by
  have hder : HasDerivAt (fun t ↦ (-t) * log 2 - j ^ 2 / (4 * t)) _ t :=
    ((hasDerivAt_id' _).fun_neg.mul_const (log 2)).fun_sub ((hasDerivAt_const _ (j ^ 2)).fun_div ((hasDerivAt_id' _).const_mul 4) (by positivity))
  rw [hder.deriv]
  ring

/-- With Y = 1 − 2√(log 2)/(b j), the mean energy per spin −(b j²/2)(1 − Y) equals the derivative with respect to b of b times the frozen free energy per spin. -/
theorem mean_energy_eq_deriv_b_mul_frozen_free_energy (b j : ℝ) (hb : 0 < b) (hj : 0 < j) :
    (-b) * j ^ 2 / 2 * (1 - (1 - 2 * √(log 2) / (b * j))) = deriv (fun b ↦ (-b) * j * √(log 2)) b := by
  have hder : HasDerivAt (fun b ↦ (-b) * j * √(log 2)) _ b :=
    ((hasDerivAt_id' _).fun_neg.mul_const j).mul_const (√(log 2))
  rw [hder.deriv]
  field_simp
  ring

/-- The annealed free energy per spin minus the frozen value −j √(log 2) equals −log 2 · (k_B T_c − t)²/t, where k_B T_c = j/(2√(log 2)). -/
theorem annealed_sub_frozen_free_energy (j t : ℝ) (hj : 0 < j) (ht : 0 < t) (hne : 2 * √(log 2) ≠ 0) :
    (-t) * log 2 - j ^ 2 / (4 * t) + j * √(log 2) = (-log 2) * (j / (2 * √(log 2)) - t) ^ 2 / t := by
  grind

end AnnealedAndFrozenFreeEnergiesOf
